import Mathlib

/-!
# Like-neighbour probabilities in a row of chlorinated Si(100) dimers

A long row of surface dimers on Si(100) is modelled as a line of units in thermal equilibrium. Each unit is either halogenated, with one Cl atom on each Si atom, or bare. Only nearest neighbours that are both halogenated interact. The symbol th is the coverage, the fraction of halogenated units. The symbol y is the eigenvalue of the 2 × 2 transfer matrix with the smaller magnitude divided by the one with the larger magnitude. The occupation correlation at a separation of r dimer spacings is th(1 − th)yʳ. Here y is taken as positive, which corresponds to attraction between halogenated neighbours; repulsion would make it negative.
-/

open Real

namespace LikeNeighbourProbabilitiesInARow

/-- The probability th + (1 − th)y that the right neighbour of a halogenated unit is halogenated, times the probability 1 − th + th·y that the right neighbour of a bare unit is bare, equals th(1 − th)(1 − y)² + y. -/
theorem like_neighbour_probability_product (th y : ℝ) (hth : 0 < th) (hy : 0 < y) :
    (th + (1 - th) * y) * (1 - th + th * y) = th * (1 - th) * (1 - y) ^ 2 + y := by
  ring

/-- For a positive eigenvalue ratio y different from 1, the square of (1 + y)/(1 − y) equals 1 + 4y/(1 − y)². -/
theorem sq_one_add_div_one_sub_eigenvalue_ratio (y : ℝ) (hy : 0 < y) (hne : 1 - y ≠ 0) (hne1 : (1 - y) ^ 2 ≠ 0) :
    ((1 + y) / (1 - y)) ^ 2 = 1 + 4 * y / (1 - y) ^ 2 := by
  field_simp
  ring

end LikeNeighbourProbabilitiesInARow
